import Mathlib

/-!
# Factorial growth and the saddle action of the classical quartic oscillator

A classical coordinate u is in equilibrium at temperature T in the potential κu²/2 + λu⁴/24, with κ, λ > 0. With x = u/√(k_B T/κ) and the coupling g = λk_B T/κ², the partition function relative to the harmonic one is Z(g) = (2π)^(−1/2) ∫ exp(−S) dx, where S = x²/2 + gx⁴/24 is the action. The asymptotic series of Z in g has coefficients Z_k = (−1/24)^k (4k − 1)!!/k!.

In the theorems, k and b both denote the order in this series, taken as a positive real number. The variable t = −g > 0 is the magnitude of a negative coupling. The constant A = 3/2 is t times the action at the saddle points x² = 6/t. Writing the coefficient of order b as an integral over ln t along the cut at negative coupling brings in the weight t^(−b) exp(−A/t).
-/

open Real

namespace FactorialGrowthAndTheSaddleAction

/-- For k > 0, the expression (4k + 1)(4k + 3)/[24(k + 1)] for the magnitude of the ratio Z_(k+1)/Z_k equals [k + 3/(16(k + 1))]/A. -/
theorem coefficient_ratio_magnitude_eq (k A : ℝ) (hk : 0 < k) (eA : A = 3 / 2) :
    (4 * k + 1) * (4 * k + 3) / (24 * (k + 1)) = (k + 3 / (16 * (k + 1))) / A := by
  subst eA
  field_simp
  ring

/-- At negative coupling g = −t and for x > 0, the action x²/2 − tx⁴/24 equals the saddle action A/t minus (t/24)(x² − 6/t)². -/
theorem action_at_negative_coupling_completed_square (x t A : ℝ) (hx : 0 < x) (ht : 0 < t) (eA : A = 3 / 2) :
    x ^ 2 / 2 - t * x ^ 4 / 24 = A / t - t / 24 * (x ^ 2 - 6 / t) ^ 2 := by
  subst eA
  field_simp
  ring

end FactorialGrowthAndTheSaddleAction
